import Mathlib

/-!
# Lineshape of a damped phonon as a difference of Lorentzians

A probe particle loses the energy ħw to a single vibrational mode of a crystal in thermal equilibrium; negative w means energy gain. The mode coordinate Q responds to a force F as a damped oscillator, Q″ + 2G Q′ + Ω₀² Q = F, with derivatives taken with respect to time. The scattered intensity is treated in the one-phonon approximation, without instrumental broadening.

In the underdamped case, G < Ω₀, W1 = √(Ω₀² − G²) is the angular frequency of the free damped oscillation, so Ω₀² = W1² + G². In the overdamped case, G > Ω₀, a = G − √(G² − Ω₀²) and b = G + √(G² − Ω₀²) are the two decay rates of the free motion, so ab = Ω₀² and a + b = 2G. The classical spectrum applies when ħ|w| is much smaller than the thermal energy k_BT.
-/

open Real

namespace LineshapeOfADampedPhononAs

/-- Apart from the factor (ħ/2)(n + 1), with n the Bose function at w, the lineshape of an underdamped mode is a difference of two Lorentzians divided by πW1. They are centred at W1 and −W1, and each has the half width G at half maximum. -/
theorem underdamped_lineshape_eq_lorentzian_difference (w G W1 : ℝ) (hG : 0 < G) (hW1 : 0 < W1) (hne : (w - W1) ^ 2 + G ^ 2 ≠ 0)
    (hne1 : (w + W1) ^ 2 + G ^ 2 ≠ 0)
    (hne2 : π * ((w ^ 2 - W1 ^ 2 - G ^ 2) ^ 2 + 4 * w ^ 2 * G ^ 2) ≠ 0) :
    (G / ((w - W1) ^ 2 + G ^ 2) - G / ((w + W1) ^ 2 + G ^ 2)) / (π * W1) = 4 * w * G / (π * ((w ^ 2 - W1 ^ 2 - G ^ 2) ^ 2 + 4 * w ^ 2 * G ^ 2)) := by
  grind

/-- Apart from the factor k_BT/π, the classical spectrum of an overdamped mode is the difference of the Lorentzians 1/(w² + a²) and 1/(w² + b²), divided by b − a. Both are centred at zero frequency, and their half widths at half maximum are the decay rates a and b. -/
theorem overdamped_classical_spectrum_eq_lorentzian_difference (w a b : ℝ) (ha : 0 < a) (hb : 0 < b)
    (hne : (w ^ 2 - a * b) ^ 2 + (a + b) ^ 2 * w ^ 2 ≠ 0) (hne1 : b - a ≠ 0)
    (hne2 : w ^ 2 + a ^ 2 ≠ 0) (hne3 : w ^ 2 + b ^ 2 ≠ 0) :
    (a + b) / ((w ^ 2 - a * b) ^ 2 + (a + b) ^ 2 * w ^ 2) = (1 / (w ^ 2 + a ^ 2) - 1 / (w ^ 2 + b ^ 2)) / (b - a) := by
  field_simp
  ring

end LineshapeOfADampedPhononAs
